import Mathlib

/-!
# Casimir pressure between plane mirrors and force gradient for a sphere over a mirror

Two parallel, perfectly conducting plane mirrors are at rest in the electromagnetic vacuum at zero temperature. Units are ħ = c = 1. In the first theorem, a > 0 is the distance between the mirrors. Their Casimir energy per unit area, ℰ(a) = −π²/(720a³), is taken as given. The pressure is −dℰ/da, and a negative value means attraction.

In the second theorem, a perfectly conducting sphere of radius Rr > 0 lies above a plane mirror, and a > 0 is the distance of closest approach. The proximity approximation, assumed for a ≪ Rr, adds up the parallel-plate pressure at the local gap over the near hemisphere. To leading order in a/Rr it gives the force F = 2π·Rr·ℰ(a) = −π³·Rr/(360a³), which is also taken as given. The theorems compute the derivatives of these two expressions with respect to a.
-/

open Real

namespace CasimirPressureBetweenPlaneMirrorsAnd

/-- Minus the derivative of the energy per unit area −π²/(720a³) with respect to the mirror separation a equals the Casimir pressure −π²/(240a⁴). -/
theorem casimir_pressure_eq_neg_deriv_energy_per_area (a : ℝ) (ha : 0 < a) :
    -deriv (fun a ↦ (-π ^ 2) / (720 * a ^ 3)) a = (-π ^ 2) / (240 * a ^ 4) := by
  have hder : HasDerivAt (fun a ↦ (-π ^ 2) / (720 * a ^ 3)) _ a :=
    (hasDerivAt_const _ (-π ^ 2)).fun_div (((hasDerivAt_id' _).fun_pow 3).const_mul 720) (by positivity)
  rw [hder.deriv]
  field_simp
  ring

/-- At fixed sphere radius Rr, the derivative of the leading-order proximity force −π³·Rr/(360a³) with respect to the distance of closest approach a equals π³·Rr/(120a⁴). -/
theorem sphere_plate_proximity_force_gradient (a Rr : ℝ) (ha : 0 < a) (hRr : 0 < Rr) :
    deriv (fun a ↦ (-π ^ 3) * Rr / (360 * a ^ 3)) a = π ^ 3 * Rr / (120 * a ^ 4) := by
  have hder : HasDerivAt (fun a ↦ (-π ^ 3) * Rr / (360 * a ^ 3)) _ a :=
    (hasDerivAt_const _ ((-π ^ 3) * Rr)).fun_div (((hasDerivAt_id' _).fun_pow 3).const_mul 360) (by positivity)
  rw [hder.deriv]
  field_simp
  ring

end CasimirPressureBetweenPlaneMirrorsAnd
